import Mathlib

/-!
# Ionisation and return of sputtered titanium in a magnetron discharge

Titanium atoms leave a magnetron target as neutrals. Each is ionised near the target with probability al, and an ion so made returns to the target with probability be and stays there. Neutrals do not return, and particles that have left this region keep their charge state. Fixed fractions of the departing neutrals and ions reach the substrate.

The normalised deposition rate is the number of deposited particles divided by the number deposited when equally many atoms are sputtered, none is ionised and neutral transport is the same. The ionised flux fraction is the share of ions among the deposited particles. For equal transport of ions and neutrals these two are Dx and Fx, or d and f when treated as independent readings. For unequal transport they are Ds and Fs, where s is the deposited fraction of departing ions divided by that of departing neutrals.
-/

open Real

namespace IonisationAndReturnOfSputteredTitanium

/-- For equal transport, the ionisation probability minus the ionised flux fraction equals al·be·(1 − al)/(1 − al·be). -/
theorem ionisation_probability_sub_ionised_flux_fraction (al be Fx : ℝ) (hal : 0 < al) (hbe : 0 < be) (hne : 1 - al * be ≠ 0)
    (eFx : Fx = al * (1 - be) / (1 - al * be)) :
    al - Fx = al * be * (1 - al) / (1 - al * be) := by
  subst eFx
  field_simp
  ring

/-- For equal transport, the ionisation probability is one minus the neutral part of the normalised deposition rate, Dx·(1 − Fx). -/
theorem ionisation_probability_from_readings (al be Dx Fx : ℝ) (hal : 0 < al) (hbe : 0 < be) (hne : 1 - al * be ≠ 0)
    (eDx : Dx = 1 - al * be) (eFx : Fx = al * (1 - be) / (1 - al * be)) :
    1 - Dx * (1 - Fx) = al := by
  subst eFx eDx
  field_simp
  ring

/-- For equal transport, the return probability of an ion equals (1 − Dx)/(1 − Dx·(1 − Fx)), an expression in the deposition rate and the ionised flux fraction alone. -/
theorem return_probability_from_readings (al be Dx Fx : ℝ) (hal : 0 < al) (hbe : 0 < be) (hne : 1 - al * be ≠ 0)
    (hne1 : 1 - Dx * (1 - Fx) ≠ 0) (eDx : Dx = 1 - al * be)
    (eFx : Fx = al * (1 - be) / (1 - al * be)) :
    (1 - Dx) / (1 - Dx * (1 - Fx)) = be := by
  subst eFx eDx
  grind

/-- When only the return probability varies, the slope of the ionised flux fraction against the normalised deposition rate is (1 − al)/Dx². The slope is formed as the ratio of their derivatives with respect to be, for equal transport. -/
theorem flux_fraction_slope_at_fixed_ionisation (al be Dx : ℝ) (hal : 0 < al) (hbe : 0 < be) (hne : deriv (fun be ↦ 1 - al * be) be ≠ 0)
    (hne1 : 1 - al * be ≠ 0) (hne2 : Dx ^ 2 ≠ 0) (eDx : Dx = 1 - al * be) :
    deriv (fun be ↦ al * (1 - be) / (1 - al * be)) be / deriv (fun be ↦ 1 - al * be) be = (1 - al) / Dx ^ 2 := by
  subst eDx
  have hder1 : HasDerivAt (fun be ↦ al * (1 - be) / (1 - al * be)) _ be :=
    (((hasDerivAt_id' _).const_sub 1).const_mul al).fun_div (((hasDerivAt_id' _).const_mul al).const_sub 1) hne1
  have hder2 : HasDerivAt (fun be ↦ 1 - al * be) _ be :=
    ((hasDerivAt_id' _).const_mul al).const_sub 1
  rw [hder1.deriv, hder2.deriv]
  field_simp
  ring

/-- When only the ionisation probability varies, the slope of the ionised flux fraction against the normalised deposition rate is −(1 − be)/(be·Dx²). The slope is formed as the ratio of their derivatives with respect to al, for equal transport. -/
theorem flux_fraction_slope_at_fixed_return_probability (al be Dx : ℝ) (hal : 0 < al) (hbe : 0 < be) (hne : deriv (fun al ↦ 1 - al * be) al ≠ 0)
    (hne1 : 1 - al * be ≠ 0) (hne2 : be * Dx ^ 2 ≠ 0) (eDx : Dx = 1 - al * be) :
    deriv (fun al ↦ al * (1 - be) / (1 - al * be)) al / deriv (fun al ↦ 1 - al * be) al = (-(1 - be)) / (be * Dx ^ 2) := by
  subst eDx
  have hder1 : HasDerivAt (fun al ↦ al * (1 - be) / (1 - al * be)) _ al :=
    ((hasDerivAt_id' _).mul_const (1 - be)).fun_div (((hasDerivAt_id' _).mul_const be).const_sub 1) hne1
  have hder2 : HasDerivAt (fun al ↦ 1 - al * be) _ al :=
    ((hasDerivAt_id' _).mul_const be).const_sub 1
  rw [hder1.deriv, hder2.deriv]
  field_simp
  ring

/-- When ions and neutrals are transported with the ratio s, the ionisation probability is still one minus the neutral part of the normalised deposition rate, Ds·(1 − Fs). -/
theorem ionisation_probability_from_readings_unequal_transport (al be s Ds Fs : ℝ) (hal : 0 < al) (hbe : 0 < be) (hs : 0 < s) (hne : Ds ≠ 0)
    (eDs : Ds = 1 - al + s * al * (1 - be)) (eFs : Fs = s * al * (1 - be) / Ds) :
    1 - Ds * (1 - Fs) = al := by
  subst eFs eDs
  grind

/-- The return probability computed from the readings for equal transport, (1 − d)/(1 − d·(1 − f)), has the derivative −d·(1 − d)/(1 − d·(1 − f))² with respect to the ionised flux fraction f at fixed deposition rate d. -/
theorem deriv_return_probability_wrt_flux_fraction (d f : ℝ) (hd : 0 < d) (hf : 0 < f) (hne : 1 - d * (1 - f) ≠ 0)
    (hne1 : (1 - d * (1 - f)) ^ 2 ≠ 0) :
    deriv (fun f ↦ (1 - d) / (1 - d * (1 - f))) f = (-d) * (1 - d) / (1 - d * (1 - f)) ^ 2 := by
  have hder : HasDerivAt (fun f ↦ (1 - d) / (1 - d * (1 - f))) _ f :=
    (hasDerivAt_const _ (1 - d)).fun_div ((((hasDerivAt_id' _).const_sub 1).const_mul d).const_sub 1) hne
  rw [hder.deriv]
  ring

end IonisationAndReturnOfSputteredTitanium
